import Mathlib

/-!
# Intact fraction in an organic layer eroded by clusters: complete and finite mixing

An organic layer with n molecular equivalents per unit volume is eroded by argon clusters at fluence f (clusters per unit area). Each cluster removes Y equivalents. Within an altered layer of thickness d, intact molecules are damaged with cross-section σ; the material below is intact. These parameters are constant.

With complete mixing, the intact fraction c obeys dc/df = a − (a + b)c, where a = Y/(nd) and b = σ. The symbol ct denotes (a + b·exp(−(a + b)f))/(a + b).

With diffusive mixing (coefficient D per unit fluence), let x be depth divided by d, r = ndσ/Y and P = Yd/(nD). The steady intact fraction is expanded as c₀ + P·c₁(x) + O(P²), with c₀ = 1/(1 + r). At order P, the flux condition at the lower boundary x = 1 requires dc₁/dx = 1 − c₀.
-/

open Real

namespace IntactFractionInAnOrganicLayer

/-- For positive a, b and fluence f, the intact fraction ct = (a + b·exp(−(a + b)f))/(a + b) satisfies the complete-mixing balance: its derivative with respect to f equals a − (a + b)·ct. -/
theorem complete_mixing_fraction_satisfies_rate_equation (f a b ct : ℝ) (hf : 0 < f) (ha : 0 < a) (hb : 0 < b)
    (ect : ct = (a + b * exp ((-(a + b)) * f)) / (a + b)) :
    deriv (fun f ↦ (a + b * exp ((-(a + b)) * f)) / (a + b)) f = a - (a + b) * ct := by
  subst ect
  have hder : HasDerivAt (fun f ↦ (a + b * exp ((-(a + b)) * f)) / (a + b)) _ f :=
    ((((hasDerivAt_id' _).const_mul (-(a + b))).exp.const_mul b).const_add a).div_const (a + b)
  rw [hder.deriv]
  field_simp
  ring

/-- For r > 0, the first finite-mixing correction c₁(x) = −r²/[6(1 + r)²] + r·x²/[2(1 + r)] has slope 1 − 1/(1 + r), that is 1 − c₀, at the lower boundary x = 1 of the altered layer. -/
theorem first_correction_satisfies_lower_boundary_condition (r : ℝ) (hr : 0 < r) :
    deriv (fun x ↦ (-r ^ 2) / (6 * (1 + r) ^ 2) + r * x ^ 2 / (2 * (1 + r))) 1 = 1 - 1 / (1 + r) := by
  have hder : HasDerivAt (fun x ↦ (-r ^ 2) / (6 * (1 + r) ^ 2) + r * x ^ 2 / (2 * (1 + r))) _ 1 :=
    ((((hasDerivAt_id' _).fun_pow 2).const_mul r).div_const (2 * (1 + r))).const_add ((-r ^ 2) / (6 * (1 + r) ^ 2))
  rw [hder.deriv]
  field_simp
  ring

end IntactFractionInAnOrganicLayer
